import Mathlib

/-!
# Air fingers entering a liquid disc between separating plates: rim speed, pressure and growth rate

An incompressible Newtonian liquid disc lies between rigid parallel no-slip plates that separate, and air enters from the rim. Lubrication theory is assumed; inertia, gravity, cavitation and wetting are neglected.

Here bs is the present gap, ws the speed at which it widens, Rs the present disc radius, mus the viscosity, Ss the surface tension, t the time from now and r the distance from the axis. The gap-averaged velocity is −Ms times the pressure gradient, with mobility Ms = bs²/(12·mus). For a circular rim, the pressure relative to its rim value is taken as p(r) = ws·(r² − Rs²)/(4·Ms·bs), and Ue = Rs·ws/(2·bs) is the rim's retreat speed.

For a nearly straight air–liquid front moving along the plates at speed Us, a ripple of wavenumber k is taken to grow at rate σ(k) = Us·k − Ms·Ss·k³; kst = √(4·mus·Us/(Ss·bs²)) is the wavenumber obtained from dσ/dk = 0.
-/

open Real

namespace AirFingersEnteringALiquidDisc

/-- The radius Rs·√(bs/(bs + ws·t)) of a disc of constant volume decreases at t = 0 at the rate Ue = Rs·ws/(2·bs). -/
theorem rim_retreat_speed_at_constant_volume (bs ws Rs Ue : ℝ) (hbs : 0 < bs) (hws : 0 < ws) (hRs : 0 < Rs) (hne : bs + ws * 0 ≠ 0)
    (eUe : Ue = Rs * ws / (2 * bs)) :
    -deriv (fun t ↦ Rs * √(bs / (bs + ws * t))) 0 = Ue := by
  subst eUe
  have hder : HasDerivAt (fun t ↦ Rs * √(bs / (bs + ws * t))) _ 0 :=
    (((hasDerivAt_const _ bs).fun_div (((hasDerivAt_id' _).const_mul ws).const_add bs) (by positivity)).sqrt (by positivity)).const_mul Rs
  rw [hder.deriv]
  grind

/-- The pressure profile p(r) gives the gap-averaged radial velocity −Ms·dp/dr = −ws·r/(2·bs). -/
theorem radial_velocity_from_pressure_profile (bs mus ws Rs r Ms : ℝ) (hbs : 0 < bs) (hmus : 0 < mus) (hws : 0 < ws) (hRs : 0 < Rs)
    (hr : 0 < r) (eMs : Ms = bs ^ 2 / (12 * mus)) :
    (-Ms) * deriv (fun r ↦ ws * (r ^ 2 - Rs ^ 2) / (4 * (bs ^ 2 / (12 * mus)) * bs)) r = (-ws) * r / (2 * bs) := by
  subst eMs
  have hder : HasDerivAt (fun r ↦ ws * (r ^ 2 - Rs ^ 2) / (4 * (bs ^ 2 / (12 * mus)) * bs)) _ r :=
    ((((hasDerivAt_id' _).fun_pow 2).sub_const (Rs ^ 2)).const_mul ws).div_const (4 * (bs ^ 2 / (12 * mus)) * bs)
  rw [hder.deriv]
  field_simp
  ring

/-- At the rim, r = Rs, the radial pressure gradient dp/dr equals Ue/Ms, the retreat speed divided by the mobility. -/
theorem rim_pressure_gradient_eq_retreat_speed_div_mobility (bs mus ws Rs Ms Ue : ℝ) (hbs : 0 < bs) (hmus : 0 < mus) (hws : 0 < ws) (hRs : 0 < Rs)
    (eMs : Ms = bs ^ 2 / (12 * mus)) (eUe : Ue = Rs * ws / (2 * bs)) :
    deriv (fun r ↦ ws * (r ^ 2 - Rs ^ 2) / (4 * (bs ^ 2 / (12 * mus)) * bs)) Rs = Ue / Ms := by
  subst eUe eMs
  have hder : HasDerivAt (fun r ↦ ws * (r ^ 2 - Rs ^ 2) / (4 * (bs ^ 2 / (12 * mus)) * bs)) _ Rs :=
    ((((hasDerivAt_id' _).fun_pow 2).sub_const (Rs ^ 2)).const_mul ws).div_const (4 * (bs ^ 2 / (12 * mus)) * bs)
  rw [hder.deriv]
  ring

/-- At the wavenumber kst, the growth rate σ of a ripple on a nearly straight front equals (2/3)·Us·kst. -/
theorem straight_front_growth_rate_at_selected_wavenumber (bs mus Ss Us kst : ℝ) (hbs : 0 < bs) (hmus : 0 < mus) (hSs : 0 < Ss) (hUs : 0 < Us)
    (ekst : kst = √(4 * mus * Us / (Ss * bs ^ 2))) :
    Us * kst - bs ^ 2 / (12 * mus) * Ss * kst ^ 3 = 2 * Us * kst / 3 := by
  subst ekst
  grind

end AirFingersEnteringALiquidDisc
